import Mathlib

/-!
# Gas consumption of cycle purging and flow purging

A rigid vessel of ideal, isothermal, perfectly mixed gas is purged of an impurity, without leaks, adsorption or reactions. In a flow purge at pressure P_H, gas enters and leaves at constant molar rate b, and the vessel holds n0 moles (one fill). Here t is time, y0 the initial impurity mole fraction and ys that of the supply. A cycle pumps down to P_L and refills to P_H; r = P_L/P_H, and a is the number of cycles. Dilution is counted in e-folds of the mole fraction's excess over ys. Each cycle consumes 1−r fills and gains log(1/r) e-folds (natural logarithm). A flow purge costs one fill per e-fold at P_H and r fills at P_L. At equal dilution, cycles use f(r) = (1−r)/log(1/r) times the gas of a flow purge at P_H.
-/

open Real

namespace GasConsumptionOfCyclePurgingAnd

/-- The mole fraction x(t) = ys + (y0 − ys)·exp(−b·t/n0) satisfies the impurity balance of a flow purge: the time derivative of the impurity amount n0·x equals the inflow ys·b minus the outflow b·x. -/
theorem flow_purge_exponential_satisfies_impurity_balance (t b n0 y0 ys : ℝ) (ht : 0 < t) (hb : 0 < b) (hn0 : 0 < n0) (hy0 : 0 < y0) (hys : 0 < ys) :
    deriv (fun t ↦ n0 * (ys + (y0 - ys) * exp ((-b) * t / n0))) t = ys * b - b * (ys + (y0 - ys) * exp ((-b) * t / n0)) := by
  have hder : HasDerivAt (fun t ↦ n0 * (ys + (y0 - ys) * exp ((-b) * t / n0))) _ t :=
    (((((hasDerivAt_id' _).const_mul (-b)).div_const n0).exp.const_mul (y0 - ys)).const_add ys).const_mul n0
  rw [hder.deriv]
  field_simp
  ring

/-- Squaring the pressure ratio multiplies the gas factor by (1 + r)/2, that is, f(r²) = (1 + r)/2 · f(r). -/
theorem gas_factor_at_squared_pressure_ratio (r : ℝ) (hr : 0 < r) (hne : log (1 / r ^ 2) ≠ 0) (hne1 : log (1 / r) ≠ 0) :
    (1 - r ^ 2) / log (1 / r ^ 2) = (1 + r) / 2 * (1 - r) / log (1 / r) := by
  simp
  ring

/-- In vessel fills, the consumption a·(1 − r) of a cycles minus the consumption 1 − r + r·(a·log(1/r) − log(1/r)) of one pump-down, a flow purge at P_L and one refill reaching the same dilution equals (a − 1)·(f(r) − r)·log(1/r). -/
theorem gas_difference_between_cycles_and_low_pressure_flow_purge (r a : ℝ) (hr : 0 < r) (ha : 0 < a) (hne : log (1 / r) ≠ 0) :
    a * (1 - r) - (1 - r + r * (a * log (1 / r) - log (1 / r))) = (a - 1) * ((1 - r) / log (1 / r) - r) * log (1 / r) := by
  field_simp
  ring

end GasConsumptionOfCyclePurgingAnd
